import Mathlib

/-!
# Core polarisation from an oscillator model of an atomic core

In atomic units, the polarisable part of an atomic core is modelled as a rigid cloud of charge −Q and mass Mm, bound harmonically to its nucleus with angular frequency om. Its static polarisability is α = Q²/(Mm·om²). Its displacement u couples linearly, with energy Q u·F, to the field F of the valence electrons and other ions at the core centre, cut off at short range. In the imaginary-time action at inverse temperature β, u and F are expanded in Fourier modes of frequency nu = 2πm/β, with m an integer. The real numbers y and Fs stand for corresponding components of the mode amplitudes of u and F, and Dm = Mm·(om² + nu²) is the stiffness of the mode. The theorems are algebraic steps in eliminating u to obtain the core polarisation potential −α|F|²/2. They take Q, Mm, om and nu positive.
-/

open Real

namespace CorePolarisationFromAnOscillatorModel

/-- The oscillator term Dm·y²/2 plus the coupling Q·y·Fs of one mode equals Dm/2 times the square of the shifted amplitude y + Q·Fs/Dm, minus the term Q²·Fs²/(2·Dm), which does not contain y. -/
theorem mode_action_complete_square (Q Mm om nu y Fs Dm : ℝ) (hQ : 0 < Q) (hMm : 0 < Mm) (hom : 0 < om) (hnu : 0 < nu)
    (eDm : Dm = Mm * (om ^ 2 + nu ^ 2)) :
    Dm * y ^ 2 / 2 + Q * y * Fs = Dm / 2 * (y + Q * Fs / Dm) ^ 2 - Q ^ 2 * Fs ^ 2 / (2 * Dm) := by
  subst eDm
  field_simp
  ring

/-- The coefficient Q²/(2·Dm) equals half the static polarisability Q²/(Mm·om²) times the frequency weight om²/(om² + nu²). -/
theorem mode_coefficient_eq_half_polarisability_times_weight (Q Mm om nu Dm : ℝ) (hQ : 0 < Q) (hMm : 0 < Mm) (hom : 0 < om) (hnu : 0 < nu)
    (eDm : Dm = Mm * (om ^ 2 + nu ^ 2)) :
    Q ^ 2 / (2 * Dm) = Q ^ 2 / (Mm * om ^ 2) / 2 * om ^ 2 / (om ^ 2 + nu ^ 2) := by
  subst eDm
  field_simp

/-- The weight 1 that a field mode has in the instantaneous potential, minus its weight om²/(om² + nu²) in the retarded interaction, equals nu²/(om² + nu²). -/
theorem instantaneous_minus_retarded_weight (om nu : ℝ) (hom : 0 < om) (hnu : 0 < nu) :
    (-om ^ 2) / (om ^ 2 + nu ^ 2) + 1 = nu ^ 2 / (om ^ 2 + nu ^ 2) := by
  field_simp
  ring

/-- The second-order expression 2μ²/Δ for the polarisability, with squared transition dipole μ² = Q²/(2·Mm·om) and excitation energy Δ = om, equals the oscillator's static polarisability Q²/(Mm·om²). -/
theorem perturbative_polarisability_eq_oscillator_polarisability (Q Mm om : ℝ) (hQ : 0 < Q) (hMm : 0 < Mm) (hom : 0 < om) :
    2 * (Q ^ 2 / (2 * Mm * om)) / om = Q ^ 2 / (Mm * om ^ 2) := by
  ring

end CorePolarisationFromAnOscillatorModel
